import Mathlib

/-!
# Charging of dust grains in a plasma by orbit-limited collection

Identical spherical grains of radius r and charge −Ze collect Maxwellian electrons and singly charged positive ions (densities ne, ni; masses me, mi; temperatures Te, Ti in energy units) on collisionless orbits in a central potential.

In the first theorem, a particle of mass m starts far from a grain with speed v and impact parameter b; U is its potential energy at the surface. Conservation of energy and angular momentum gives, at the surface, the squared speed v² − 2U/m and the tangential velocity vb/r.

In the second, x = Ze²/(4πε₀rTe) is the reduced grain charge, t = Te/Ti, and k = √(Ti·me/(Te·mi)) is the ratio of the ion to the electron mean speed. The electron and ion collection rates balance when the free electron fraction ne/ni equals h(x) = k(1 + tx)·exp(x).
-/

open Real

namespace ChargingOfDustGrainsInA

/-- For a repelled particle (U > 0), the radial kinetic energy at the grain surface, m(v² − 2U/m − (vb/r)²)/2, equals (mv²/2)(1 − b²/r²) − U. -/
theorem radial_kinetic_energy_at_grain_surface (v m b r U : ℝ) (hv : 0 < v) (hm : 0 < m) (hb : 0 < b) (hr : 0 < r) (hU : 0 < U) :
    m * (v ^ 2 - 2 * U / m - (v * b / r) ^ 2) / 2 = m * v ^ 2 / 2 * (1 - b ^ 2 / r ^ 2) - U := by
  field_simp
  ring

/-- For positive x, k and t, the derivative of the charge balance function h(x) = k(1 + tx)·exp(x) with respect to the reduced charge x is k(1 + t + tx)·exp(x). -/
theorem deriv_charge_balance_function (x k t : ℝ) (hx : 0 < x) (hk : 0 < k) (ht : 0 < t) :
    deriv (fun x ↦ k * (1 + t * x) * exp x) x = k * (1 + t + t * x) * exp x := by
  have hder : HasDerivAt (fun x ↦ k * (1 + t * x) * exp x) _ x :=
    ((((hasDerivAt_id' _).const_mul t).const_add 1).const_mul k).fun_mul (hasDerivAt_id' _).exp
  rw [hder.deriv]
  ring

end ChargingOfDustGrainsInA
